import Mathlib

/-!
# Error propagation for the mobility and body factor of a germanium pMOSFET

The hole mobility and body factor of a germanium pMOSFET are inferred from gate-to-channel capacitances and two drain currents. b1 and b2 are the first two capacitance readings per area, a gate-voltage step dv apart. Integrating the capacitance, linear between readings and exponential below the first, gives the hole charge per area. i1 and i2 are the current magnitudes at forward and reversed drain bias; ds = (i2 − i1)/(i2 + i1). An offset z shifts the drain biases v and −v to v + z and −v + z. At bias x the current is taken as proportional to x(1 − a·x/v), where a = n·v·C/(2Q), n is the body factor, and C and Q are capacitance and hole charge per area at zero drain bias. Without the constant factor, the shifted current magnitudes are ia and ib.
-/

open Real

namespace ErrorPropagationForTheMobilityAnd

/-- The derivative of the hole charge with respect to the first capacitance reading b1 is dv·(1/2 + 1/ℓ + 1/ℓ²), with ℓ = ln(b2/b1). Only the charge terms that contain b1 are written out. -/
theorem charge_weight_of_first_capacitance_reading (b1 b2 dv : ℝ) (hb1 : 0 < b1) (hb2 : 0 < b2) (hdv : 0 < dv) (hne : log (b2 / b1) ≠ 0)
    (hne1 : (log (b2 / b1)) ^ 2 ≠ 0) :
    deriv (fun b1 ↦ b1 * dv / log (b2 / b1) + dv * b1 / 2) b1 = dv * (1 / 2 + 1 / log (b2 / b1) + 1 / (log (b2 / b1)) ^ 2) := by
  have hder : HasDerivAt (fun b1 ↦ b1 * dv / log (b2 / b1) + dv * b1 / 2) _ b1 :=
    (((hasDerivAt_id' _).mul_const dv).fun_div (((hasDerivAt_const _ b2).fun_div (hasDerivAt_id' _) (by positivity)).log (by positivity)) hne).fun_add (((hasDerivAt_id' _).const_mul dv).div_const 2)
  rw [hder.deriv]
  field_simp
  ring

/-- The derivative of the hole charge with respect to the second capacitance reading b2 is dv·(1 − b1/(b2·ℓ²)), with ℓ = ln(b2/b1). Only the charge terms that contain b2 are written out. -/
theorem charge_weight_of_second_capacitance_reading (b1 b2 dv : ℝ) (hb1 : 0 < b1) (hb2 : 0 < b2) (hdv : 0 < dv) (hne : log (b2 / b1) ≠ 0)
    (hne1 : b2 * (log (b2 / b1)) ^ 2 ≠ 0) :
    deriv (fun b2 ↦ b1 * dv / log (b2 / b1) + dv * b2) b2 = dv * (1 - b1 / (b2 * (log (b2 / b1)) ^ 2)) := by
  have hder : HasDerivAt (fun b2 ↦ b1 * dv / log (b2 / b1) + dv * b2) _ b2 :=
    ((hasDerivAt_const _ (b1 * dv)).fun_div (((hasDerivAt_id' _).div_const b1).log (by positivity)) hne).fun_add ((hasDerivAt_id' _).const_mul dv)
  rw [hder.deriv]
  field_simp
  ring

/-- Multiply the derivative of (i2 − i1)/(i2 + i1) with respect to each current by that current. The squares of the two products add up to (1 − ds²)²/2. -/
theorem current_difference_ratio_squared_sensitivity (i1 i2 ds : ℝ) (hi1 : 0 < i1) (hi2 : 0 < i2) (eds : ds = (i2 - i1) / (i2 + i1)) :
    (i1 * deriv (fun i1 ↦ (i2 - i1) / (i2 + i1)) i1) ^ 2 + (i2 * deriv (fun i2 ↦ (i2 - i1) / (i2 + i1)) i2) ^ 2 = (1 - ds ^ 2) ^ 2 / 2 := by
  subst eds
  have hder1 : HasDerivAt (fun i1 ↦ (i2 - i1) / (i2 + i1)) _ i1 :=
    ((hasDerivAt_id' _).const_sub i2).fun_div ((hasDerivAt_id' _).const_add i2) (by positivity)
  have hder2 : HasDerivAt (fun i2 ↦ (i2 - i1) / (i2 + i1)) _ i2 :=
    ((hasDerivAt_id' _).sub_const i1).fun_div ((hasDerivAt_id' _).add_const i1) (by positivity)
  rw [hder1.deriv, hder2.deriv]
  field_simp
  ring

/-- The sum of the squared currents, divided by the square of their sum, is (1 + ds²)/2. For independent errors of equal relative size, this is the ratio of the relative variance of the summed current to that of each current. -/
theorem current_sum_relative_variance_factor (i1 i2 ds : ℝ) (hi1 : 0 < i1) (hi2 : 0 < i2) (eds : ds = (i2 - i1) / (i2 + i1)) :
    (i1 ^ 2 + i2 ^ 2) / (i1 + i2) ^ 2 = (1 + ds ^ 2) / 2 := by
  subst eds
  field_simp
  ring

/-- The difference of the reversed and forward current magnitudes, divided by their sum, changes with the offset z at the rate −(1 − 2a²)/v at zero offset. -/
theorem current_difference_ratio_offset_derivative (v a : ℝ) (hv : 0 < v) (ha : 0 < a)
    (hne : v - 0 + a * (v - 0) ^ 2 / v + (v + 0 - a * (v + 0) ^ 2 / v) ≠ 0) :
    deriv (fun z ↦ (v - z + a * (v - z) ^ 2 / v - (v + z - a * (v + z) ^ 2 / v)) / (v - z + a * (v - z) ^ 2 / v + (v + z - a * (v + z) ^ 2 / v))) 0 = (-(1 - 2 * a ^ 2)) / v := by
  have hder : HasDerivAt (fun z ↦ (v - z + a * (v - z) ^ 2 / v - (v + z - a * (v + z) ^ 2 / v)) / (v - z + a * (v - z) ^ 2 / v + (v + z - a * (v + z) ^ 2 / v))) _ 0 :=
    ((((hasDerivAt_id' _).const_sub v).fun_add (((((hasDerivAt_id' _).const_sub v).fun_pow 2).const_mul a).div_const v)).fun_sub (((hasDerivAt_id' _).const_add v).fun_sub (((((hasDerivAt_id' _).const_add v).fun_pow 2).const_mul a).div_const v))).fun_div ((((hasDerivAt_id' _).const_sub v).fun_add (((((hasDerivAt_id' _).const_sub v).fun_pow 2).const_mul a).div_const v)).fun_add (((hasDerivAt_id' _).const_add v).fun_sub (((((hasDerivAt_id' _).const_add v).fun_pow 2).const_mul a).div_const v))) (by positivity)
  rw [hder.deriv]
  grind

/-- A positive offset z multiplies the sum of the two current magnitudes by 1 − 2a·z/v, relative to the sum without offset. -/
theorem current_sum_with_voltage_offset (v a z ia ib : ℝ) (hv : 0 < v) (ha : 0 < a) (hz : 0 < z)
    (eia : ia = v + z - a * (v + z) ^ 2 / v) (eib : ib = v - z + a * (v - z) ^ 2 / v) :
    (ia + ib) / (2 * v) = 1 - 2 * a * z / v := by
  subst eib eia
  field_simp
  ring

end ErrorPropagationForTheMobilityAnd
